import Mathlib

/-!
# Ions in a planar extraction gap: field and gap-width error

Ions of one species, with mass M and charge qe, start at rest and cross a planar vacuum gap in a steady, collisionless flow of current density J. U is the fall of potential from the emitter to a point in the gap, E0 the field at the emitter, and G = √(E0² + 4k√U) the field at that point. With k = (J/ε₀)√(M/(2qe)), k/√U is the charge density divided by ε₀.

If the gap runs at the space-charge limit (E0 = 0), its width follows from voltage and current density together with either the ions' drift time over a known field-free length or their known mass. a1, a2, a3 and a4 are the squared relative standard errors of voltage, drift time, drift length and current density, taken as small and independent.
-/

open Real

namespace IonsInAPlanarExtractionGap

/-- For a positive field at the emitter, the field G times its derivative with respect to the potential fall U equals k/√U. -/
theorem field_mul_deriv_field_eq_charge_density_term (U k E0 G : ℝ) (hU : 0 < U) (hk : 0 < k) (hE0 : 0 < E0) (eG : G = √(E0 ^ 2 + 4 * k * √U)) :
    G * deriv (fun U ↦ √(E0 ^ 2 + 4 * k * √U)) U = k / √U := by
  subst eG
  have hder : HasDerivAt (fun U ↦ √(E0 ^ 2 + 4 * k * √U)) _ U :=
    ((((hasDerivAt_id' _).sqrt (by positivity)).const_mul (4 * k)).const_add (E0 ^ 2)).sqrt (by positivity)
  rw [hder.deriv]
  field_simp
  ring

/-- The squared relative error of the gap width found from the drift measurement, (a1 + a2 + a3 + a4)/4, minus the one found with the known ion mass, 9a1/16 + a4/4, equals (a2 + a3 − 5a1/4)/4. -/
theorem gap_width_sq_error_drift_sub_known_mass (a1 a2 a3 a4 : ℝ) (ha1 : 0 < a1) (ha2 : 0 < a2) (ha3 : 0 < a3) (ha4 : 0 < a4) :
    (a1 + a2 + a3 + a4) / 4 - (9 * a1 / 16 + a4 / 4) = (a2 + a3 - 5 * a1 / 4) / 4 := by
  ring

end IonsInAPlanarExtractionGap
